# The derivative of a circuit's expectation value from forward and adjoint states

Let gates $U_0(s),\dots,U_{N-1}(s)$ be complex square matrices whose entries are differentiable at $s=t$, with derivatives $U_k'$. Let $x_0$ be a constant input vector and $O$ a constant Hermitian matrix. Define the forward states by $x_{k+1}=U_kx_k$ and the adjoint states by $y_N=Ox_N$ and $y_k=U_k^\dagger y_{k+1}$. Then, at $s=t$,

$$\frac{d}{ds}\langle x_N,Ox_N\rangle=\sum_{k=0}^{N-1}2\,\mathrm{Re}\,\langle y_{k+1},U_k'x_k\rangle .$$

The inner product is $\langle u,v\rangle=\sum_i\overline{u_i}\,v_i$. Gate $k$ takes $x_k$ to $x_{k+1}$, and several gates may depend on the same parameter. The parameter $s$ is real. In state-vector simulation of variational circuits, where the gates are unitary and $x_0$ is normalised, $\langle x_N,Ox_N\rangle$ is the expectation value of $O$, and for a Hamiltonian $O$ the formula gives the derivative of the energy with respect to $s$, for pure states in finite dimension and without sampling noise.

## A finite state space and a constant input

The basis is indexed by a finite type `d`; for $n$ qubits it has $2^n$ elements. By hand, finiteness allows the product rule to be applied term by term in each matrix-vector product, and the proof does the same with finite sums. In infinite dimension, convergence and operator domains would need hypotheses of their own.

```lean
import Mathlib

open Matrix

namespace AdjointCircuitGradient

noncomputable section

variable {d : Type*} [Fintype d]
```

A circuit is a sequence of matrices, and `state U x0 k` is $x_k$. The vector `x0` need not be normalised.

```lean
/-- The state after the first `k` gates of the circuit `U`, starting from `x0`. -/
def state (U : ℕ → Matrix d d ℂ) (x0 : d → ℂ) : ℕ → d → ℂ
  | 0 => x0
  | k + 1 => U k *ᵥ state U x0 k
```

The input is constant when the prepared state does not depend on the parameter. In Lean, `x0` simply has no parameter argument. Differentiating $x_{k+1}=U_kx_k$ gives

$$x_0'=0,\qquad x_{k+1}'=U_k'x_k+U_kx_k' ,$$

which is the recursion for `tangent`. If the input did vary, the gradient would gain the term $2\,\mathrm{Re}\,\langle y_0,x_0'\rangle$.

```lean
/-- The tangent of the state for gate derivatives `U'` and a constant input state. -/
def tangent (U U' : ℕ → Matrix d d ℂ) (x0 : d → ℂ) : ℕ → d → ℂ
  | 0 => 0
  | k + 1 => U' k *ᵥ state U x0 k + U k *ᵥ tangent U U' x0 k
```

The observable is constant too. A Hamiltonian that changes with the parameter, for instance through the nuclear geometry, would add $\langle x_N,O'x_N\rangle$.

## Adjoint gates without unitarity

The backward recursion uses $U_k^\dagger$ because, for every square matrix,

$$\langle y,Uv\rangle=\langle U^\dagger y,v\rangle .$$

This is a property of the adjoint, so the gradient formula needs no unitarity. For non-unitary gates the norm of $x_N$ can change, and the formula then differentiates $\langle x_N,Ox_N\rangle$ itself, not its quotient by $\langle x_N,x_N\rangle$.

In `adjointState U N w k`, the number `N` is the length of the circuit, `w` is the vector placed at its end, and `k` is the position at which the result is read. The definition removes the last gate and passes its adjoint action on to the shorter circuit.

```lean
/-- The adjoint state at position `k`, obtained by sending `w` backwards from the end of
a circuit of `N` gates through the adjoint gates. -/
def adjointState (U : ℕ → Matrix d d ℂ) : ℕ → (d → ℂ) → ℕ → d → ℂ
  | 0, w, _ => w
  | n + 1, w, k => if k ≤ n then adjointState U n ((U n)ᴴ *ᵥ w) k else w
```

Two lemmas recover the recursion used by hand. The first is the end condition $y_N=w$.

```lean
/-- At the end of the circuit the adjoint state is the vector `w` that was put in. -/
theorem adjointState_final (U : ℕ → Matrix d d ℂ) (N : ℕ) (w : d → ℂ) :
    adjointState U N w N = w := by
  cases N <;> simp [adjointState]
```

The second is $y_k=U_k^\dagger y_{k+1}$ for $k<N$. The induction on `N` leaves `w` general, because removing the last gate changes the final vector. If `k` is the last gate, the claim follows from the definition and the end condition; otherwise it follows from the induction hypothesis.

```lean
/-- One backward step applies the adjoint of the gate: `y_k = U_k† y_(k+1)`. -/
theorem adjointState_step (U : ℕ → Matrix d d ℂ) (N : ℕ) (w : d → ℂ) {k : ℕ}
    (hk : k < N) :
    adjointState U N w k = (U k)ᴴ *ᵥ adjointState U N w (k + 1) := by
  induction N generalizing w with
  | zero => omega
  | succ n ih =>
    rcases (show k < n ∨ k = n by omega) with h | h
    · have h1 : k ≤ n := by omega
      have h2 : k + 1 ≤ n := by omega
      simp only [adjointState, if_pos h1, if_pos h2]
      exact ih _ h
    · subst h
      simp [adjointState, adjointState_final]
```

## Gates differentiable at one parameter value

The hypothesis `hU` says that every entry of each of the first `N` gates has a derivative at `t`, collected in the matrix `U' k`. Physically, the control parameter enters the gates smoothly enough for a linear response at that setting. Nothing is asked at other parameter values, and no matrix norm has to be chosen.

By hand, differentiability is used in the product rule

$$\frac{d}{ds}\sum_j (U_m)_{ij}(x_m)_j=\sum_j (U_m')_{ij}(x_m)_j+\sum_j (U_m)_{ij}(x_m')_j .$$

The Lean proof is an induction on the number of gates. `fun_mul` differentiates each product, `HasDerivAt.fun_sum` adds the results, and `Finset.sum_add_distrib` separates the two sums on the right.

```lean
/-- The derivative of the forward state is given by the tangent recursion. -/
theorem hasDerivAt_state {U : ℝ → ℕ → Matrix d d ℂ} {U' : ℕ → Matrix d d ℂ} {t : ℝ}
    (x0 : d → ℂ) (N : ℕ)
    (hU : ∀ k < N, ∀ i j, HasDerivAt (fun s => U s k i j) (U' k i j) t) (i : d) :
    HasDerivAt (fun s => state (U s) x0 N i) (tangent (U t) U' x0 N i) t := by
  induction N generalizing i with
  | zero => exact hasDerivAt_const t (x0 i)
  | succ m ih =>
    have ih' := ih (fun k hk => hU k (by omega))
    -- product rule in each term of the matrix-vector product
    have h := HasDerivAt.fun_sum (u := Finset.univ)
      (fun j _ => (hU m (by omega) i j).fun_mul (ih' j))
    refine h.congr_deriv ?_
    rw [Finset.sum_add_distrib]
    rfl
```

Without this hypothesis the expectation value may have no derivative. A real qubit rotation by the angle $|s|$ takes $(1,0)$ to $(\cos|s|,\sin|s|)$, where the Pauli matrix $X$ has expectation value $\sin 2|s|$, which has a kink at $s=0$.

## A Hermitian observable

Hermiticity, `hO`, makes the expectation value real, as required of a measured energy or spin component. Write $x=x_N$. The product rule gives

$$\frac{d}{ds}\langle x,Ox\rangle=\langle x',Ox\rangle+\langle x,Ox'\rangle .$$

The first term is $\overline{\langle Ox,x'\rangle}$ for any $O$. The second is $\langle O^\dagger x,x'\rangle$, which equals $\langle Ox,x'\rangle$ because $O^\dagger=O$. A number plus its complex conjugate is twice its real part, so

$$\frac{d}{ds}\langle x,Ox\rangle=2\,\mathrm{Re}\,\langle Ox,x'\rangle .$$

In the proof, `h2` rewrites the second term with `hO.eq`, and `h3` identifies the first as the conjugate. The last line compares real and imaginary parts.

```lean
/-- For a Hermitian observable `O` and a state `ψ` with derivative `v`, the expectation
value `⟨ψ, O ψ⟩` has derivative `2 Re ⟨O ψ, v⟩`. -/
theorem hasDerivAt_expectation {O : Matrix d d ℂ} (hO : O.IsHermitian)
    {ψ : ℝ → d → ℂ} {v : d → ℂ} {t : ℝ}
    (hψ : ∀ i, HasDerivAt (fun s => ψ s i) (v i) t) :
    HasDerivAt (fun s => star (ψ s) ⬝ᵥ O *ᵥ ψ s)
      ((2 * (star (O *ᵥ ψ t) ⬝ᵥ v).re : ℝ) : ℂ) t := by
  have hOψ : ∀ i, HasDerivAt (fun s => (O *ᵥ ψ s) i) ((O *ᵥ v) i) t := by
    intro i
    simp only [Matrix.mulVec, dotProduct]
    exact HasDerivAt.fun_sum (fun j _ => (hψ j).const_mul (O i j))
  have h := HasDerivAt.fun_sum (u := Finset.univ)
    (fun i _ => (hψ i).star.fun_mul (hOψ i))
  refine h.congr_deriv ?_
  rw [Finset.sum_add_distrib]
  change star v ⬝ᵥ (O *ᵥ ψ t) + star (ψ t) ⬝ᵥ (O *ᵥ v) = _
  -- Hermiticity makes the two terms complex conjugates of each other
  have h2 : star (ψ t) ⬝ᵥ (O *ᵥ v) = star (O *ᵥ ψ t) ⬝ᵥ v := by
    rw [Matrix.star_mulVec, hO.eq, Matrix.dotProduct_mulVec]
  have h3 : star v ⬝ᵥ (O *ᵥ ψ t) = star (star (O *ᵥ ψ t) ⬝ᵥ v) := by
    rw [Matrix.star_dotProduct]
  rw [h2, h3]
  generalize star (O *ᵥ ψ t) ⬝ᵥ v = z
  apply Complex.ext <;> simp [two_mul]
```

Without Hermiticity the two terms need not be conjugates. Take the non-Hermitian matrix $O=iX$ and the unitary rotation that takes $(1,0)$ to $(\cos s,\sin s)$. Then $\langle x,Ox\rangle=i\sin 2s$, with derivative $2i$ at $s=0$, whereas the formula with the real part gives $0$.

## Moving the gates across the inner product

It remains to express $\langle y_N,x_N'\rangle$ through the individual gates. For $m<N$,

$$\begin{aligned}\langle y_{m+1},x_{m+1}'\rangle&=\langle y_{m+1},U_m'x_m\rangle+\langle y_{m+1},U_mx_m'\rangle\\&=\langle y_{m+1},U_m'x_m\rangle+\langle y_m,x_m'\rangle .\end{aligned}$$

Each step backwards splits off one local term. Since $x_0'=0$, nothing remains at the start, and

$$\langle y_M,x_M'\rangle=\sum_{k=0}^{M-1}\langle y_{k+1},U_k'x_k\rangle\qquad(M\le N).$$

The lemma proves this by induction on `M` while `N` stays fixed, because the adjoint states belong to the whole circuit. The condition `hM` keeps every position used within that circuit. The rewrite with `adjointState_step` is the passage from $y_m$ to $U_m^\dagger y_{m+1}$.

```lean
/-- The overlap of adjoint state and tangent after `M` gates is the sum of the local
contributions `⟨y_(k+1), U_k' x_k⟩` of these gates. -/
theorem adjointState_dot_tangent (U U' : ℕ → Matrix d d ℂ) (x0 w : d → ℂ) (N M : ℕ)
    (hM : M ≤ N) :
    star (adjointState U N w M) ⬝ᵥ tangent U U' x0 M =
      ∑ k ∈ Finset.range M,
        star (adjointState U N w (k + 1)) ⬝ᵥ U' k *ᵥ state U x0 k := by
  induction M with
  | zero => simp [tangent]
  | succ m ih =>
    -- the gate moves across the inner product as its adjoint
    rw [Finset.sum_range_succ, ← ih (by omega),
      adjointState_step U N w (k := m) (by omega), Matrix.star_mulVec,
      Matrix.conjTranspose_conjTranspose, ← Matrix.dotProduct_mulVec]
    change _ ⬝ᵥ (U' m *ᵥ state U x0 m + U m *ᵥ tangent U U' x0 m) = _
    rw [dotProduct_add, add_comm]
```

Setting $M=N$ and $y_N=Ox_N$ and taking twice the real part gives the gradient. In the theorem, `star u ⬝ᵥ v` is $\langle u,v\rangle$ and `*ᵥ` is the matrix-vector product. `HasDerivAt` says that the complex-valued expectation value is differentiable at `t` with the stated derivative, which is a real number regarded as complex. For $N=0$ the sum is empty and the derivative is zero.

```lean
/-- Adjoint gradient of a circuit: the derivative of `⟨x_N, O x_N⟩` is the sum over all
gates of `2 Re ⟨y_(k+1), U_k' x_k⟩`, where `y` runs backwards from `y_N = O x_N`. -/
theorem adjoint_gradient {O : Matrix d d ℂ} (hO : O.IsHermitian)
    {U : ℝ → ℕ → Matrix d d ℂ} {U' : ℕ → Matrix d d ℂ} {t : ℝ} (x0 : d → ℂ) (N : ℕ)
    (hU : ∀ k < N, ∀ i j, HasDerivAt (fun s => U s k i j) (U' k i j) t) :
    HasDerivAt (fun s => star (state (U s) x0 N) ⬝ᵥ O *ᵥ state (U s) x0 N)
      ((∑ k ∈ Finset.range N,
        2 * (star (adjointState (U t) N (O *ᵥ state (U t) x0 N) (k + 1)) ⬝ᵥ
          U' k *ᵥ state (U t) x0 k).re : ℝ) : ℂ) t := by
  have hs := adjointState_dot_tangent (U t) U' x0 (O *ᵥ state (U t) x0 N) N N le_rfl
  rw [adjointState_final] at hs
  refine (hasDerivAt_expectation hO (hasDerivAt_state x0 N hU)).congr_deriv ?_
  rw [hs, Complex.re_sum, Finset.mul_sum]
```

## Only one gate varies

The hypothesis `hc` says that every gate of the circuit except gate $j$ keeps its value at $t$ for all parameter values. This describes the partial derivative with respect to a parameter that appears in gate $j$ alone, with all other controls held fixed. By hand, $U_k'=0$ for $k\ne j$, so only $2\,\mathrm{Re}\,\langle y_{j+1},V'x_j\rangle$ survives, where $V'$ is the derivative of gate $j$. The proof inserts the zero derivatives into the main theorem and reduces the sum with `Finset.sum_eq_single`. If other gates vary as well, their terms return.

```lean
/-- If only gate `j` depends on the parameter, the derivative of the expectation value is
the single term `2 Re ⟨y_(j+1), V' x_j⟩`, with `V'` the derivative of that gate. -/
theorem adjoint_gradient_single_gate {O : Matrix d d ℂ} (hO : O.IsHermitian)
    {U : ℝ → ℕ → Matrix d d ℂ} {V' : Matrix d d ℂ} {t : ℝ} (x0 : d → ℂ) {N j : ℕ}
    (hj : j < N) (hc : ∀ k < N, k ≠ j → ∀ s, U s k = U t k)
    (hV : ∀ a b, HasDerivAt (fun s => U s j a b) (V' a b) t) :
    HasDerivAt (fun s => star (state (U s) x0 N) ⬝ᵥ O *ᵥ state (U s) x0 N)
      ((2 * (star (adjointState (U t) N (O *ᵥ state (U t) x0 N) (j + 1)) ⬝ᵥ
          V' *ᵥ state (U t) x0 j).re : ℝ) : ℂ) t := by
  have h := adjoint_gradient hO (U := U) (U' := fun k => if k = j then V' else 0)
    (t := t) x0 N (by
      intro k hk a b
      by_cases h : k = j
      · subst h
        simpa using hV a b
      · have e : (fun s => U s k a b) = fun _ => U t k a b :=
          funext fun s => by rw [hc k hk h s]
        rw [e]
        simp only [if_neg h, Matrix.zero_apply]
        exact hasDerivAt_const t _)
  refine h.congr_deriv (congrArg Complex.ofReal ?_)
  rw [Finset.sum_eq_single j]
  · simp
  · intro k _ hk
    simp [hk]
  · intro h'
    exact absurd (Finset.mem_range.2 hj) h'
```

For a circuit with a separate parameter in each gate, the same forward and adjoint states serve all the partial derivatives at a given parameter setting.

## Gates that follow a generator

Here the hypothesis is $U_k'=-iG_kU_k$ at $t$. For $U_k(s)=e^{-isG_k}$ with Hermitian $G_k$, it is the Schrödinger equation with $\hbar=1$ and the parameter in the role of time. The theorem needs neither the exponential form nor a Hermitian $G_k$, and for a fixed gate one can take $G_k=0$. Since $U_kx_k=x_{k+1}$,

$$2\,\mathrm{Re}\,\langle y_{k+1},-iG_kU_kx_k\rangle=2\,\mathrm{Im}\,\langle y_{k+1},G_kx_{k+1}\rangle ,$$

because $\mathrm{Re}(-iz)=\mathrm{Im}\,z$. The auxiliary statement `e` in the proof is this identity.

```lean
/-- For gates with `U_k' = -i G_k U_k` the derivative of the expectation value is the sum
of `2 Im ⟨y_(k+1), G_k x_(k+1)⟩`. -/
theorem adjoint_gradient_generator {O : Matrix d d ℂ} (hO : O.IsHermitian)
    {U : ℝ → ℕ → Matrix d d ℂ} {G : ℕ → Matrix d d ℂ} {t : ℝ} (x0 : d → ℂ) (N : ℕ)
    (hU : ∀ k < N, ∀ i j,
      HasDerivAt (fun s => U s k i j) (((-Complex.I) • (G k * U t k)) i j) t) :
    HasDerivAt (fun s => star (state (U s) x0 N) ⬝ᵥ O *ᵥ state (U s) x0 N)
      ((∑ k ∈ Finset.range N,
        2 * (star (adjointState (U t) N (O *ᵥ state (U t) x0 N) (k + 1)) ⬝ᵥ
          G k *ᵥ state (U t) x0 (k + 1)).im : ℝ) : ℂ) t := by
  have h := adjoint_gradient hO (U' := fun k => (-Complex.I) • (G k * U t k)) x0 N hU
  refine h.congr_deriv (congrArg Complex.ofReal (Finset.sum_congr rfl fun k _ => ?_))
  -- the real part of `-i z` is the imaginary part of `z`
  have e : ∀ y x : d → ℂ, (star y ⬝ᵥ ((-Complex.I) • (G k * U t k)) *ᵥ x).re =
      (star y ⬝ᵥ G k *ᵥ (U t k *ᵥ x)).im := by
    intro y x
    rw [Matrix.smul_mulVec, dotProduct_smul, ← Matrix.mulVec_mulVec]
    simp
  exact congrArg (fun r : ℝ => 2 * r) (e _ _)
```

Without such a generator the general formula still applies. This case arises only for a matrix that is not invertible at $t$, since otherwise $G=iU'U^{-1}$ satisfies the equation; a differentiable unitary gate therefore always has a generator in this sense. A mathematical example, not a physical gate, is the $1\times1$ matrix $U(s)=s$ at $s=0$: $U'=1$ but $U=0$, so no $G$ satisfies the equation.

A qubit rotation generated by the Pauli matrix $Y$ does satisfy it.

```lean
/-- The Pauli matrix `Y`. -/
def pauliY : Matrix (Fin 2) (Fin 2) ℂ := !![0, -Complex.I; Complex.I, 0]
```

The matrix `rotation s` turns a real amplitude vector by the angle $s$, and it rotates the Bloch vector by $2s$ about the $y$ axis.

```lean
/-- The real matrix that turns the amplitude vector of a qubit by the angle `s`. -/
def rotation (s : ℝ) : Matrix (Fin 2) (Fin 2) ℂ :=
  !![(Real.cos s : ℂ), ((-Real.sin s : ℝ) : ℂ); (Real.sin s : ℂ), (Real.cos s : ℂ)]
```

Since $-iY=\begin{pmatrix}0&-1\\1&0\end{pmatrix}$,

$$-iY\begin{pmatrix}\cos s&-\sin s\\\sin s&\cos s\end{pmatrix}=\begin{pmatrix}-\sin s&-\cos s\\\cos s&-\sin s\end{pmatrix},$$

which is the entrywise derivative of the rotation. The proof checks the four entries using the derivatives of sine and cosine.

```lean
/-- The qubit rotation `R` satisfies `R' = -i Y R`. -/
theorem adjoint_gradient_generator_witness (t : ℝ) : ∀ i j,
    HasDerivAt (fun s => rotation s i j)
      (((-Complex.I) • (pauliY * rotation t)) i j) t := by
  have hY : (-Complex.I) • pauliY = !![0, -1; 1, 0] := by
    ext i j
    fin_cases i <;> fin_cases j <;> simp [pauliY]
  have hc := (Real.hasDerivAt_cos t).ofReal_comp
  have hs := (Real.hasDerivAt_sin t).ofReal_comp
  have hn := (Real.hasDerivAt_sin t).fun_neg.ofReal_comp
  rw [← smul_mul_assoc, hY]
  refine Fin.forall_fin_two.2 ⟨Fin.forall_fin_two.2 ⟨?_, ?_⟩,
    Fin.forall_fin_two.2 ⟨?_, ?_⟩⟩
  · exact hc.congr_deriv (by simp [rotation, Matrix.mul_apply, Fin.sum_univ_two])
  · exact hn.congr_deriv (by simp [rotation, Matrix.mul_apply, Fin.sum_univ_two])
  · exact hs.congr_deriv (by simp [rotation, Matrix.mul_apply, Fin.sum_univ_two])
  · exact hc.congr_deriv (by simp [rotation, Matrix.mul_apply, Fin.sum_univ_two])
```

## Unitarity for recovering earlier states

Among the theorems here, unitarity is a hypothesis only in the last, where a gate is undone. The hypothesis `hk` is $U_k^\dagger U_k=1$, which means that the gate preserves inner products and therefore total probability. It gives

$$U_k^\dagger x_{k+1}=U_k^\dagger U_kx_k=x_k ,$$

and the proof makes the same two replacements. A simulation with unitary gates can therefore recompute the forward states during the backward sweep instead of storing them all. For a non-unitary gate, $U_k^\dagger x_{k+1}$ generally differs from $x_k$, so the earlier state has to be stored or obtained in another way; the gradient formula itself is unaffected.

```lean
/-- If gate `k` is unitary, its adjoint takes the state after the gate back to the state
before it. -/
theorem state_uncompute [DecidableEq d] (U : ℕ → Matrix d d ℂ) (x0 : d → ℂ) (k : ℕ)
    (hk : (U k)ᴴ * U k = 1) :
    (U k)ᴴ *ᵥ state U x0 (k + 1) = state U x0 k := by
  change (U k)ᴴ *ᵥ (U k *ᵥ state U x0 k) = _
  rw [Matrix.mulVec_mulVec, hk, Matrix.one_mulVec]

end

end AdjointCircuitGradient
```

```lean
#print axioms AdjointCircuitGradient.hasDerivAt_expectation
#print axioms AdjointCircuitGradient.adjoint_gradient_single_gate
#print axioms AdjointCircuitGradient.adjoint_gradient_generator
#print axioms AdjointCircuitGradient.state_uncompute
```

```
'AdjointCircuitGradient.hasDerivAt_expectation' depends on axioms: [propext, Classical.choice, Quot.sound]
'AdjointCircuitGradient.adjoint_gradient_single_gate' depends on axioms: [propext, Classical.choice, Quot.sound]
'AdjointCircuitGradient.adjoint_gradient_generator' depends on axioms: [propext, Classical.choice, Quot.sound]
'AdjointCircuitGradient.state_uncompute' depends on axioms: [propext, Classical.choice, Quot.sound]
```
